import Mathlib

/-!
# Linear oxidant profile in a stagnant film with first-order surface reduction

A semiconductor in electrical contact with a noble metal is etched by an oxidant that diffuses through a stagnant film and is reduced on the planar surface with a first-order rate constant k. Here dl is the film thickness, Ds the diffusion coefficient of the oxidant, cs its bulk concentration, held at the outer edge of the film, and th = k·dl/Ds the Damköhler number, so that th·Ds/dl is k. All four are positive.

Bounds on the mean etch rate follow from the functional Ds∫|∇u|² dV + ∫k·u² dA of a concentration profile u, integrated over the film and the surface respectively. A profile that is linear across the film, with surface concentration sv, contributes per unit area

g(sv) = Ds·(cs − sv)²/dl + (th·Ds/dl)·sv²,

the sum of a diffusion term and a reaction term.
-/

open Real

namespace LinearOxidantProfileInAStagnant

/-- At the surface concentration sv = cs/(1 + th), the derivative of the diffusion term of g with respect to sv is the negative of that of the reaction term. -/
theorem linear_profile_stationary_at_surface_concentration (dl Ds cs th : ℝ) (hdl : 0 < dl) (hDs : 0 < Ds) (hcs : 0 < cs) (hth : 0 < th) :
    deriv (fun sv ↦ Ds * (cs - sv) ^ 2 / dl) (cs / (1 + th)) = -deriv (fun sv ↦ th * Ds / dl * sv ^ 2) (cs / (1 + th)) := by
  have hder1 : HasDerivAt (fun sv ↦ Ds * (cs - sv) ^ 2 / dl) _ (cs / (1 + th)) :=
    ((((hasDerivAt_id' _).const_sub cs).fun_pow 2).const_mul Ds).div_const dl
  have hder2 : HasDerivAt (fun sv ↦ th * Ds / dl * sv ^ 2) _ (cs / (1 + th)) :=
    ((hasDerivAt_id' _).fun_pow 2).const_mul (th * Ds / dl)
  rw [hder1.deriv, hder2.deriv]
  field_simp
  ring

/-- At the surface concentration sv = cs/(1 + th), the diffusion and reaction terms of g add up to (Ds·cs²/dl)·th/(1 + th). -/
theorem linear_profile_value_at_stationary_point (dl Ds cs th : ℝ) (hdl : 0 < dl) (hDs : 0 < Ds) (hcs : 0 < cs) (hth : 0 < th) :
    Ds * (cs - cs / (1 + th)) ^ 2 / dl + th * Ds / dl * (cs / (1 + th)) ^ 2 = Ds * cs ^ 2 / dl * th / (1 + th) := by
  field_simp
  ring

end LinearOxidantProfileInAStagnant
